import Mathlib

/-!
# Wave number and density of states in a nonparabolic band

A carrier in a nonparabolic band has the energy ε above the band edge and the wave number q, related by ε(1 + αε) = ħ²q²/2m*, where m* is the effective mass at the band edge and α the nonparabolicity coefficient. This relation is the premise. Energies are measured in units of k_B·T, with T the temperature: x = ε/(k_B·T). The dimensionless nonparabolicity α·k_B·T is called a in the first theorem and u in the second. The wave number in units of √(2m*·k_B·T)/ħ is then √(x(1 + a·x)). The density of states is proportional to q²·dq/dε, and thus to √x · √(1 + u·x) · (1 + 2u·x). The factor after √x is the nonparabolic correction factor; it equals 1 for a parabolic band, u = 0.
-/

open Real

namespace WaveNumberAndDensityOfStates

/-- For positive energy and nonparabolicity, the derivative of the wave number with respect to the energy x, multiplied by 2x(1 + a·x), equals the wave number times 1 + 2a·x. -/
theorem deriv_wave_number_wrt_energy (x a : ℝ) (hx : 0 < x) (ha : 0 < a) :
    2 * x * (1 + a * x) * deriv (fun x ↦ √(x * (1 + a * x))) x = √(x * (1 + a * x)) * (1 + 2 * a * x) := by
  have hder : HasDerivAt (fun x ↦ √(x * (1 + a * x))) _ x :=
    ((hasDerivAt_id' _).fun_mul (((hasDerivAt_id' _).const_mul a).const_add 1)).sqrt (by positivity)
  rw [hder.deriv]
  field_simp
  rw [Real.sq_sqrt (by positivity)]
  ring

/-- At a fixed positive energy x, the derivative of the density-of-states correction factor with respect to the nonparabolicity u is 5x/2 at u = 0. -/
theorem deriv_density_of_states_factor_at_parabolic_band (x : ℝ) (hx : 0 < x) :
    deriv (fun u ↦ √(1 + u * x) * (1 + 2 * u * x)) 0 = 5 * x / 2 := by
  have hder : HasDerivAt (fun u ↦ √(1 + u * x) * (1 + 2 * u * x)) _ 0 :=
    ((((hasDerivAt_id' _).mul_const x).const_add 1).sqrt (by positivity)).fun_mul ((((hasDerivAt_id' _).const_mul 2).mul_const x).const_add 1)
  rw [hder.deriv]
  simp
  ring

end WaveNumberAndDensityOfStates
